import Mathlib

/-!
# Two-wave Laue diffraction in a lossless crystal plate: coefficients of the coupled equations and a substitution for the deviation

A plane monochromatic X-ray wave crosses a lossless crystal plate whose reflecting planes are perpendicular to its surfaces. Two waves are kept, transmitted and diffracted, with lateral wavenumbers −hh/2 + q and hh/2 + q and a common normal phase factor exp(iκz). Here kk is the vacuum wavenumber, hh the length of the reciprocal-lattice vector, q the lateral wavenumber's deviation from the Bragg condition, x0 the mean susceptibility χ₀, and kap2 the freely chosen κ². In each wave's equation, its own undifferentiated amplitude has the coefficient kk²(1 + x0) − (lateral wavenumber)² − kap2.

The reflectivity is integrated over the normalised deviation y = hh·q/(kk²|χₕ|), where χₕ is the susceptibility's Fourier coefficient for the reflection. For thick plates, y is replaced by the variable v through y = v√(2 + v²). The theorems assume that kk, hh, q, x0 and v are positive.
-/

open Real

namespace TwoWaveLaueDiffractionInA

/-- If kap2 equals kk²(1 + x0) minus the mean of the two squared lateral wavenumbers, the coefficient of the transmitted amplitude in its own equation is hh·q. -/
theorem transmitted_wave_coefficient_eq_h_mul_q (kk hh q x0 kap2 : ℝ) (hkk : 0 < kk) (hhh : 0 < hh) (hq : 0 < q) (hx0 : 0 < x0)
    (ekap2 : kap2 = kk ^ 2 * (1 + x0) - (((-hh) / 2 + q) ^ 2 + (hh / 2 + q) ^ 2) / 2) :
    kk ^ 2 * (1 + x0) - ((-hh) / 2 + q) ^ 2 - kap2 = hh * q := by
  subst ekap2
  ring

/-- If kap2 equals kk²(1 + x0) minus the mean of the two squared lateral wavenumbers, the coefficient of the diffracted amplitude in its own equation is −hh·q. -/
theorem diffracted_wave_coefficient_eq_neg_h_mul_q (kk hh q x0 kap2 : ℝ) (hkk : 0 < kk) (hhh : 0 < hh) (hq : 0 < q) (hx0 : 0 < x0)
    (ekap2 : kap2 = kk ^ 2 * (1 + x0) - (((-hh) / 2 + q) ^ 2 + (hh / 2 + q) ^ 2) / 2) :
    kk ^ 2 * (1 + x0) - (hh / 2 + q) ^ 2 - kap2 = (-hh) * q := by
  subst ekap2
  ring

/-- For the normalised deviation y = v√(2 + v²) with v > 0, the quantity 1 + y² equals (1 + v²)². -/
theorem one_add_deviation_sq_eq_sq_of_one_add_v_sq (v : ℝ) (hv : 0 < v) :
    1 + (v * √(2 + v ^ 2)) ^ 2 = (1 + v ^ 2) ^ 2 := by
  field_simp
  rw [Real.sq_sqrt (by positivity)]
  ring

end TwoWaveLaueDiffractionInA
